import Mathlib

/-!
# Dishing of trench oxide with a Gaussian spread of overpolish times

Oxide-filled trenches lie between mesas capped with nitride, which the polish does not remove. A site clears when its oxide surface reaches the nitride surface. Dishing is the depth of the trench oxide surface below the nitride surface, and it is zero at clearing. The removal rate of the trench oxide then falls linearly with dishing, from k at zero dishing to zero at the steady-state dishing D. The time since clearing is tt.

The overpolish time x, which is the polishing time minus the local clearing time, varies from site to site. It is Gaussian with mean av and standard deviation sg. The time constant of dishing is th, equal to D/k. Averaging the exponential dishing law over the sites involves the product of exp(−x/th) and the Gaussian density.
-/

open Real

namespace DishingOfTrenchOxideWithA

/-- At any time tt > 0 after clearing, the dishing D·(1 − exp(−k·tt/D)) grows at the rate k·(1 − dishing/D). -/
theorem exponential_dishing_satisfies_rate_equation (tt D k : ℝ) (htt : 0 < tt) (hD : 0 < D) (hk : 0 < k) :
    deriv (fun tt ↦ D * (1 - exp ((-k) * tt / D))) tt = k * (1 - D * (1 - exp ((-k) * tt / D)) / D) := by
  have hder : HasDerivAt (fun tt ↦ D * (1 - exp ((-k) * tt / D))) _ tt :=
    ((((hasDerivAt_id' _).const_mul (-k)).div_const D).exp.const_sub 1).const_mul D
  rw [hder.deriv]
  field_simp
  ring

/-- The exponent −x/th − (x − av)²/(2·sg²) equals the exponent of a Gaussian of the same standard deviation sg with its mean moved to av − sg²/th, plus the terms −av/th + sg²/(2·th²), which do not depend on x. -/
theorem dishing_average_exponent_complete_square (av sg th x : ℝ) (hav : 0 < av) (hsg : 0 < sg) (hth : 0 < th) :
    (-x) / th - (x - av) ^ 2 / (2 * sg ^ 2) = (-(x - (av - sg ^ 2 / th)) ^ 2) / (2 * sg ^ 2) - av / th + sg ^ 2 / (2 * th ^ 2) := by
  field_simp
  ring

end DishingOfTrenchOxideWithA
